import Mathlib

/-!
# Löwdin downfolding of a metal–oxygen–metal bridge: norm and on-site repulsion

Two metal d orbitals at energy zero each couple with strength s > 0 to an oxygen p orbital at hole energy D > 0. Löwdin downfolding eliminates p at the reference energy E₀ = −g, with g > 0. Every entry of the effective 2×2 Hamiltonian H_eff is then −s²/(D+g), and the norm matrix is N = 1 − dH_eff/dE₀ = 1 + dH_eff/dg.

The even orbital of the downfolded model has d weight zz = 1/(1+2s²/(D+g)²). A site orbital, an equal mixture of even and odd, has amplitude (1+√zz)/2 on its own metal and −(1−√zz)/2 on the other. The squares of these amplitudes sum to its total d weight, (1+zz)/2. Their fourth powers sum to (1+6zz+zz²)/8, the coefficient of the bare d repulsion U_d in the projected on-site repulsion. These expressions are taken as given.
-/

open Real

namespace LWdinDownfoldingOfAMetal

/-- The derivative of the effective Hamiltonian entry −s²/(D+g) with respect to g = −E₀ is s²/(D+g)², the entry of N − 1. -/
theorem deriv_effective_hamiltonian_entry (s D g : ℝ) (hs : 0 < s) (hD : 0 < D) (hg : 0 < g) :
    deriv (fun g ↦ (-s ^ 2) / (D + g)) g = s ^ 2 / (D + g) ^ 2 := by
  have hder : HasDerivAt (fun g ↦ (-s ^ 2) / (D + g)) _ g :=
    (hasDerivAt_const _ (-s ^ 2)).fun_div ((hasDerivAt_id' _).const_add D) (by positivity)
  rw [hder.deriv]
  ring

/-- The coefficient (1+6zz+zz²)/8 of U_d in the on-site repulsion, minus the square zz² of the even orbital's d weight, equals (1−zz)(1+7zz)/8. -/
theorem onsite_coefficient_sub_even_weight_sq (s D g zz : ℝ) (hs : 0 < s) (hD : 0 < D) (hg : 0 < g)
    (ezz : zz = 1 / (1 + 2 * s ^ 2 / (D + g) ^ 2)) :
    (1 + 6 * zz + zz ^ 2) / 8 - zz ^ 2 = (1 - zz) * (1 + 7 * zz) / 8 := by
  subst ezz
  ring

/-- The square (1+zz)²/4 of a site orbital's total d weight, minus the coefficient (1+6zz+zz²)/8 of U_d in the on-site repulsion, equals (1−zz)²/8. -/
theorem site_weight_sq_sub_onsite_coefficient (s D g zz : ℝ) (hs : 0 < s) (hD : 0 < D) (hg : 0 < g)
    (ezz : zz = 1 / (1 + 2 * s ^ 2 / (D + g) ^ 2)) :
    (1 + zz) ^ 2 / 4 - (1 + 6 * zz + zz ^ 2) / 8 = (1 - zz) ^ 2 / 8 := by
  subst ezz
  ring

end LWdinDownfoldingOfAMetal
